import Mathlib

/-!
# Size-consistency error of configuration interaction with double excitations

Configuration interaction with double excitations (CID) is applied to non-interacting closed-shell fragments, with orders counted in the Møller–Plesset partition H = F + λV. For one double excitation on fragment A and one on B, Oa and Ob are the excitation energies (virtual minus occupied orbital energies), and ba and bb are the matrix elements of V with the Hartree–Fock reference. Their first-order coefficients are −ba/Oa and −bb/Ob. Their product is a quadruple excitation, which CID omits.

For n identical two-electron, two-orbital units, Ds is the orbital gap and Ks the exchange integral between the two orbitals. Each unit has second-order energy e₂ = −Ks²/(2·Ds) and a first-order wavefunction of squared norm s = Ks²/(4·Ds²). The λ⁴ coefficient of the combined CID energy minus the sum of the separate ones is taken as −n(n−1)·e₂·s. All variables in the theorems are positive reals.
-/

open Real

namespace SizeConsistencyErrorOfConfigurationInteraction

/-- The second-order coefficient of the quadruple excitation, written as −[bb·(−ba/Oa) + ba·(−bb/Ob)]/(Oa + Ob), equals (ba/Oa)·(bb/Ob), the product of the first-order coefficients of the two double excitations. -/
theorem quadruple_coefficient_eq_product_of_double_coefficients (Oa Ob ba bb : ℝ) (hOa : 0 < Oa) (hOb : 0 < Ob) (hba : 0 < ba) (hbb : 0 < bb) :
    (-(bb * ((-ba) / Oa) + ba * ((-bb) / Ob))) / (Oa + Ob) = ba / Oa * (bb / Ob) := by
  field_simp
  ring

/-- For n identical units with e₂ = −Ks²/(2·Ds) and s = Ks²/(4·Ds²), the fourth-order error coefficient −n(n−1)·e₂·s equals n(n−1)·Ks⁴/(8·Ds³). -/
theorem fourth_order_size_consistency_error_of_identical_units (Ds Ks n : ℝ) (hDs : 0 < Ds) (hKs : 0 < Ks) (hn : 0 < n) :
    (-n) * (n - 1) * ((-Ks ^ 2) / (2 * Ds)) * (Ks ^ 2 / (4 * Ds ^ 2)) = n * (n - 1) * Ks ^ 4 / (8 * Ds ^ 3) := by
  ring

end SizeConsistencyErrorOfConfigurationInteraction
